import Mathlib

/-!
# Ion energy width in a sheath biased at two locked frequencies

An ion of charge e crosses a collisionless Child-law sheath of fixed thickness in transit time τ. The bias has two locked tones with angular frequencies pp·ω₀ and qq·ω₀ (pp < qq, coprime integers) and voltage amplitudes v1 and v2. To first order in v1 and v2, and for periods short compared with τ, the impact energy shifts by a·cos(pp·(ψ−δ)) + b·cos(qq·ψ). Here ψ = ω₀t at arrival time t, δ fixes the relative phase, a = w·v1/pp, b = w·v2/qq and w = 4e/(ω₀τ). The additive energy width is W₀ = 2(a+b). The closest crests (or troughs) of the two tones lie a distance d apart in ψ. Write h = π/(pp·qq) and 1/K = 1/(a·pp²) + 1/(b·qq²). For odd qq−pp, the loss of width at the least favourable phase is Kh²/2 in the quadratic approximation.
-/

open Real

namespace IonEnergyWidthInASheath

/-- The crest-to-trough distances of the two tones, π/pp and π/qq, differ by (qq − pp)·h. -/
theorem crest_to_trough_offsets_differ_by_multiple_of_h (pp qq : ℝ) (hpp : 0 < pp) (hqq : 0 < qq) :
    π / pp - π / qq = (qq - pp) * π / (pp * qq) := by
  field_simp

/-- The quadratic approximation to the energy lost from one edge, (a·pp²·y² + b·qq²·(d − y)²)/2, equals K·d²/2 at the distance y = d·b·qq²/(a·pp² + b·qq²) from the crest (or trough) of the first tone. -/
theorem quadratic_edge_loss_at_weighted_point (a b d pp qq : ℝ) (ha : 0 < a) (hb : 0 < b) (hd : 0 < d) (hpp : 0 < pp) (hqq : 0 < qq) :
    (a * pp ^ 2 * (d * b * qq ^ 2 / (a * pp ^ 2 + b * qq ^ 2)) ^ 2 + b * qq ^ 2 * (d - d * b * qq ^ 2 / (a * pp ^ 2 + b * qq ^ 2)) ^ 2) / 2 = d ^ 2 / (2 * (1 / (a * pp ^ 2) + 1 / (b * qq ^ 2))) := by
  field_simp
  ring

/-- The width loss Kh²/2 divided by the additive width W₀ equals π²·v1·v2 / (4(pp·v1 + qq·v2)(qq·v1 + pp·v2)). The factor w, which contains the transit time, cancels. -/
theorem fractional_width_loss_in_voltage_amplitudes (v1 v2 pp qq w : ℝ) (hv1 : 0 < v1) (hv2 : 0 < v2) (hpp : 0 < pp) (hqq : 0 < qq)
    (hw : 0 < w) :
    (π / (pp * qq)) ^ 2 / 2 / (1 / (w * v1 / pp * pp ^ 2) + 1 / (w * v2 / qq * qq ^ 2)) / (2 * w * (v1 / pp + v2 / qq)) = π ^ 2 * v1 * v2 / (4 * (pp * v1 + qq * v2) * (qq * v1 + pp * v2)) := by
  field_simp
  ring

/-- The product (pp·v1 + qq·v2)(qq·v1 + pp·v2) in the denominator of the fractional width loss equals (pp + qq)²·v1·v2 plus the term pp·qq·(v1 − v2)², which is quadratic in the difference of the voltage amplitudes. -/
theorem fractional_loss_denominator_decomposition (v1 v2 pp qq : ℝ) (hv1 : 0 < v1) (hv2 : 0 < v2) (hpp : 0 < pp) (hqq : 0 < qq) :
    (pp * v1 + qq * v2) * (qq * v1 + pp * v2) = (pp + qq) ^ 2 * v1 * v2 + pp * qq * (v1 - v2) ^ 2 := by
  ring

end IonEnergyWidthInASheath
